import Mathlib

/-!
# Odd-rank two-body interactions in the d and f shells in terms of Casimir eigenvalues

Ns equivalent d or f electrons (n = 5 or 7 orbitals) interact through H = Σₖ cₖ Σ(i<j) uᵢ(k)·uⱼ(k) = ½Σₖ cₖ[U(k)·U(k) − Ns/n], with k odd, u(k) unit tensors and U(k) their sums over electrons. The symbols k1, k3, k5 are c₁, c₃, c₅; LL is L(L+1). Gs is the Casimir eigenvalue of SO(7) (f shell) or SO(5) (d shell), gs that of G₂. As premises, U(k)·U(k) equals LL/84, (5Gs−4gs)/7, (4gs−LL/28)/11 for k = 1, 3, 5 (f shell), and LL/30, (3Gs−LL/10)/7 for k = 1, 3 (d shell). The f-shell coefficients of LL, gs, Gs are als, bes, gas. A diagonal G₂ generator has entries h(m) = −h(−m) on the f orbitals m, with h(3) = p1, h(2) = p2, h(1) = p1−p2. All variables except als, bes, gas are assumed positive.
-/

open Real

namespace OddRankTwoBodyInteractionsIn

/-- With the f-shell values of U(k)·U(k) inserted, the interaction energy equals als·LL + bes·gs + gas·Gs − Ns(k1 + k3 + k5)/14, where als = (k1/3 − k5/11)/56, bes = 2(k5/11 − k3/7) and gas = 5·k3/14. -/
theorem f_shell_energy_in_casimir_form (k1 k3 k5 LL gs Gs Ns als bes gas : ℝ) (hk1 : 0 < k1) (hk3 : 0 < k3) (hk5 : 0 < k5)
    (hLL : 0 < LL) (hgs : 0 < gs) (hGs : 0 < Gs) (hNs : 0 < Ns)
    (eals : als = (k1 / 3 - k5 / 11) / 56) (ebes : bes = 2 * (k5 / 11 - k3 / 7))
    (egas : gas = 5 * k3 / 14) :
    k1 * (LL / 84 - Ns / 7) / 2 + k3 * ((5 * Gs - 4 * gs) / 7 - Ns / 7) / 2 + k5 * ((4 * gs - LL / 28) / 11 - Ns / 7) / 2 = als * LL + bes * gs + gas * Gs - Ns * (k1 + k3 + k5) / 14 := by
  subst egas ebes eals
  ring

/-- In the f shell, the rank-3 coefficient is recovered from the coefficient of the SO(7) Casimir eigenvalue by k3/7 = 2·gas/5. -/
theorem rank_three_coefficient_from_casimir_coefficient (k3 gas : ℝ) (hk3 : 0 < k3) (egas : gas = 5 * k3 / 14) :
    2 * gas / 5 = k3 / 7 := by
  subst egas
  ring

/-- In the f shell, the rank-5 coefficient is recovered from the coefficients of the G₂ and SO(7) Casimir eigenvalues by k5/11 = bes/2 + 2·gas/5. -/
theorem rank_five_coefficient_from_casimir_coefficients (k3 k5 bes gas : ℝ) (hk3 : 0 < k3) (hk5 : 0 < k5) (ebes : bes = 2 * (k5 / 11 - k3 / 7))
    (egas : gas = 5 * k3 / 14) :
    bes / 2 + 2 * gas / 5 = k5 / 11 := by
  subst egas ebes
  ring

/-- In the f shell, the rank-1 coefficient is recovered from the coefficients of L(L+1) and of the two Casimir eigenvalues by k1/3 = 56·als + bes/2 + 2·gas/5. -/
theorem rank_one_coefficient_from_casimir_coefficients (k1 k3 k5 als bes gas : ℝ) (hk1 : 0 < k1) (hk3 : 0 < k3) (hk5 : 0 < k5)
    (eals : als = (k1 / 3 - k5 / 11) / 56) (ebes : bes = 2 * (k5 / 11 - k3 / 7))
    (egas : gas = 5 * k3 / 14) :
    56 * als + bes / 2 + 2 * gas / 5 = k1 / 3 := by
  subst egas ebes eals
  ring

/-- With the d-shell values of U(k)·U(k) inserted, the interaction energy equals (k1/3 − k3/7)·LL/20 + 3·k3·Gs/14 − Ns(k1 + k3)/10, where Gs is the SO(5) Casimir eigenvalue. -/
theorem d_shell_energy_in_casimir_form (k1 k3 LL Gs Ns : ℝ) (hk1 : 0 < k1) (hk3 : 0 < k3) (hLL : 0 < LL) (hGs : 0 < Gs)
    (hNs : 0 < Ns) :
    k1 * (LL / 30 - Ns / 5) / 2 + k3 * ((3 * Gs - LL / 10) / 7 - Ns / 5) / 2 = (k1 / 3 - k3 / 7) * LL / 20 + 3 * k3 * Gs / 14 - Ns * (k1 + k3) / 10 := by
  ring

/-- For a diagonal G₂ generator with h(3) = p1, h(2) = p2 and h(1) = p1 − p2, the trace of its square, 2[h(3)² + h(2)² + h(1)²], equals 4(p1² − p1·p2 + p2²). -/
theorem trace_of_squared_diagonal_g2_generator (p1 p2 : ℝ) (hp1 : 0 < p1) (hp2 : 0 < p2) :
    2 * (p1 ^ 2 + p2 ^ 2 + (p1 - p2) ^ 2) = 4 * (p1 ^ 2 - p1 * p2 + p2 ^ 2) := by
  ring

end OddRankTwoBodyInteractionsIn
